import Mathlib

/-!
# Height and half width of the bulk plasmon line

Consider a uniform electron gas of density n at zero temperature, in Hartree atomic units, at small wave number q and above the pair continuum. With a viscoelastic exchange-correlation kernel, the loss function near the plasmon is, for weak damping,

L(ω) = ωₚ²Gω / ((ω² − Ω²)² + G²ω²).

In the theorems, wps is the plasma frequency ωₚ = √(4πn), Om is the plasmon frequency Ω including its q² shift, and Gs is the damping coefficient G = (ζ + 4η/3)q²/n, where ζ and η are the real bulk and shear viscosities at ωₚ. To order q² the plasmon pole lies at Ω − iγ with γ = G/2; gs is γ, the pole's distance from the real axis. This pole gives a Lorentzian line which, divided by its peak height, is γ²/((ω − Ω)² + γ²). All four variables are positive.
-/

open Real

namespace HeightAndHalfWidthOfThe

/-- At ω = Ω the loss function has the value ωₚ²/(ΩG). -/
theorem loss_function_at_line_centre (Om Gs wps : ℝ) (hOm : 0 < Om) (hGs : 0 < Gs) (hwps : 0 < wps)
    (hne : (Om ^ 2 - Om ^ 2) ^ 2 + Gs ^ 2 * Om ^ 2 ≠ 0) :
    wps ^ 2 * Gs * Om / ((Om ^ 2 - Om ^ 2) ^ 2 + Gs ^ 2 * Om ^ 2) = wps ^ 2 / (Om * Gs) := by
  field_simp
  ring

/-- At a distance γ from its centre, the Lorentzian line has half its peak height. -/
theorem lorentzian_half_height_at_offset_gamma (gs : ℝ) (hgs : 0 < gs) :
    gs ^ 2 / (gs ^ 2 + gs ^ 2) = 1 / 2 := by
  field_simp
  ring

/-- At a distance γ/2 from its centre, the Lorentzian line has 4/5 of its peak height. -/
theorem lorentzian_four_fifths_height_at_offset_half_gamma (gs : ℝ) (hgs : 0 < gs) :
    gs ^ 2 / ((gs / 2) ^ 2 + gs ^ 2) = 4 / 5 := by
  field_simp
  ring

end HeightAndHalfWidthOfThe
